import Mathlib

/-!
# Fluxon chain in a long Josephson junction: energy density and fluxon spacing

A long, uniform Josephson junction between London superconductors lies in a static parallel field Hs. Its phase difference ph varies slowly on the penetration depth; v is the phase's derivative along the junction. Ps is the flux quantum, mv the vacuum permeability, js the critical current density, and Ds the magnetic thickness (barrier thickness plus twice the penetration depth). The induction is B = Ps·v/(2π·Ds). Define ε = (Ps/2π)²/(mv·Ds), q = 2π·mv·Hs·Ds/Ps and m² = 2π·mv·Ds·js/Ps.

In the second theorem, x is the spacing between fluxons, mu = m is the inverse Josephson length, and dl = Hs/Hc1 − 1 is the relative excess over the lower critical field Hc1. The mean energy per area of a dilute fluxon chain, relative to the fluxon-free state and divided by ε, is taken to be (32·mu·exp(−mu·x) − 8·mu·dl)/x: repulsion minus energy gain per fluxon, over the spacing.
-/

open Real

namespace FluxonChainInALongJosephson

/-- With all quantities positive and B = Ps·v/(2π·Ds), the Gibbs energy per area Ds·B²/(2·mv) − Hs·B·Ds + (Ps·js/2π)(1 − cos ph), plus the constant mv·Hs²·Ds/2, equals ε·[(v − q)²/2 + m²(1 − cos ph)]. -/
theorem gibbs_energy_density_eq_sine_gordon_form (v ph mv Ds Ps Hs js : ℝ) (hv : 0 < v) (hph : 0 < ph) (hmv : 0 < mv) (hDs : 0 < Ds)
    (hPs : 0 < Ps) (hHs : 0 < Hs) (hjs : 0 < js) :
    Ds * (Ps * v / (2 * π * Ds)) ^ 2 / (2 * mv) - Hs * Ps * v / (2 * π) + mv * Hs ^ 2 * Ds / 2 + Ps * js / (2 * π) * (1 - cos ph) = (Ps / (2 * π)) ^ 2 / (mv * Ds) * ((v - 2 * π * mv * Hs * Ds / Ps) ^ 2 / 2 + 2 * π * mv * Ds * js / Ps * (1 - cos ph)) := by
  field_simp
  ring

/-- For positive x, mu and dl, the derivative of the dilute chain's mean energy with respect to the spacing x, multiplied by x², equals 8·mu·[dl − 4(mu·x + 1)·exp(−mu·x)]. -/
theorem dilute_chain_energy_derivative_wrt_spacing (x mu dl : ℝ) (hx : 0 < x) (hmu : 0 < mu) (hdl : 0 < dl) :
    x ^ 2 * deriv (fun x ↦ (32 * mu * exp ((-mu) * x) - 8 * mu * dl) / x) x = 8 * mu * (dl - 4 * (mu * x + 1) * exp ((-mu) * x)) := by
  have hder : HasDerivAt (fun x ↦ (32 * mu * exp ((-mu) * x) - 8 * mu * dl) / x) _ x :=
    ((((hasDerivAt_id' _).const_mul (-mu)).exp.const_mul (32 * mu)).sub_const (8 * mu * dl)).fun_div (hasDerivAt_id' _) (by positivity)
  rw [hder.deriv]
  field_simp
  ring

end FluxonChainInALongJosephson
